import Mathlib

/-!
# Temperature gradients in a layered stack and in its homogenised slab

Heat flows steadily in one dimension through a periodic stack, with no internal sources or interface resistance. Each cell has thickness pp: a die of thickness ff·pp and constant conductivity ka, then adhesive of thickness (1 − ff)·pp and constant conductivity kb. The heat flux is qq, and x is the distance from the hot face; derivatives are with respect to x.

The homogenised slab has resistivity 1/k_eff = ff/ka + (1 − ff)/kb and temperature −qq·x/k_eff, measured from the hot-face temperature. With the resistivity contrast D = 1/kb − 1/ka, the temperature error (stack minus slab) in the first cell is qq·pp·D·(1 − ff)·x/pp in the die (0 ≤ x ≤ ff·pp) and qq·pp·D·ff·(1 − x/pp) in the adhesive (ff·pp ≤ x ≤ pp). These profiles, obtained by integrating Fourier's law, are taken as given.
-/

open Real

namespace TemperatureGradientsInALayeredStack

/-- The effective thermal resistivity minus that of the die equals (1 − ff) times the resistivity contrast D. -/
theorem effective_resistivity_sub_die_resistivity (ka kb ff : ℝ) (hka : 0 < ka) (hkb : 0 < kb) (hff : 0 < ff) :
    ff / ka + (1 - ff) / kb - 1 / ka = (1 - ff) * (1 / kb - 1 / ka) := by
  ring

/-- The thermal resistivity of the adhesive minus the effective resistivity equals ff times the resistivity contrast D. -/
theorem adhesive_resistivity_sub_effective_resistivity (ka kb ff : ℝ) (hka : 0 < ka) (hkb : 0 < kb) (hff : 0 < ff) :
    1 / kb - (ff / ka + (1 - ff) / kb) = ff * (1 / kb - 1 / ka) := by
  ring

/-- The expression for the temperature error in the die has gradient qq·(1 − ff)·D, which does not depend on the period pp. -/
theorem error_gradient_in_die (x pp qq ka kb ff : ℝ) (hx : 0 < x) (hpp : 0 < pp) (hqq : 0 < qq) (hka : 0 < ka)
    (hkb : 0 < kb) (hff : 0 < ff) :
    deriv (fun x ↦ qq * pp * (1 / kb - 1 / ka) * (1 - ff) * x / pp) x = qq * (1 - ff) * (1 / kb - 1 / ka) := by
  have hder : HasDerivAt (fun x ↦ qq * pp * (1 / kb - 1 / ka) * (1 - ff) * x / pp) _ x :=
    ((hasDerivAt_id' _).const_mul (qq * pp * (1 / kb - 1 / ka) * (1 - ff))).div_const pp
  rw [hder.deriv]
  field_simp

/-- The expression for the temperature error in the adhesive has gradient −qq·ff·D, which does not depend on the period pp. -/
theorem error_gradient_in_adhesive (x pp qq ka kb ff : ℝ) (hx : 0 < x) (hpp : 0 < pp) (hqq : 0 < qq) (hka : 0 < ka)
    (hkb : 0 < kb) (hff : 0 < ff) :
    deriv (fun x ↦ qq * pp * (1 / kb - 1 / ka) * ff * (1 - x / pp)) x = (-qq) * ff * (1 / kb - 1 / ka) := by
  have hder : HasDerivAt (fun x ↦ qq * pp * (1 / kb - 1 / ka) * ff * (1 - x / pp)) _ x :=
    (((hasDerivAt_id' _).div_const pp).const_sub 1).const_mul (qq * pp * (1 / kb - 1 / ka) * ff)
  rw [hder.deriv]
  field_simp

/-- The slab temperature plus the error expression for the die satisfies Fourier's law with the die's conductivity: −ka times its gradient equals the flux qq. -/
theorem corrected_profile_satisfies_fourier_law_in_die (x pp qq ka kb ff : ℝ) (hx : 0 < x) (hpp : 0 < pp) (hqq : 0 < qq) (hka : 0 < ka)
    (hkb : 0 < kb) (hff : 0 < ff) :
    (-ka) * deriv (fun x ↦ (-qq) * x * (ff / ka + (1 - ff) / kb) + qq * pp * (1 / kb - 1 / ka) * (1 - ff) * x / pp) x = qq := by
  have hder : HasDerivAt (fun x ↦ (-qq) * x * (ff / ka + (1 - ff) / kb) + qq * pp * (1 / kb - 1 / ka) * (1 - ff) * x / pp) _ x :=
    (((hasDerivAt_id' _).const_mul (-qq)).mul_const (ff / ka + (1 - ff) / kb)).fun_add (((hasDerivAt_id' _).const_mul (qq * pp * (1 / kb - 1 / ka) * (1 - ff))).div_const pp)
  rw [hder.deriv]
  field_simp
  ring

/-- The slab temperature plus the error expression for the adhesive satisfies Fourier's law with the adhesive's conductivity: −kb times its gradient equals the flux qq. -/
theorem corrected_profile_satisfies_fourier_law_in_adhesive (x pp qq ka kb ff : ℝ) (hx : 0 < x) (hpp : 0 < pp) (hqq : 0 < qq) (hka : 0 < ka)
    (hkb : 0 < kb) (hff : 0 < ff) :
    (-kb) * deriv (fun x ↦ (-qq) * x * (ff / ka + (1 - ff) / kb) + qq * pp * (1 / kb - 1 / ka) * ff * (1 - x / pp)) x = qq := by
  have hder : HasDerivAt (fun x ↦ (-qq) * x * (ff / ka + (1 - ff) / kb) + qq * pp * (1 / kb - 1 / ka) * ff * (1 - x / pp)) _ x :=
    (((hasDerivAt_id' _).const_mul (-qq)).mul_const (ff / ka + (1 - ff) / kb)).fun_add ((((hasDerivAt_id' _).div_const pp).const_sub 1).const_mul (qq * pp * (1 / kb - 1 / ka) * ff))
  rw [hder.deriv]
  field_simp
  ring

end TemperatureGradientsInALayeredStack
